import Mathlib

/-!
# Melting of a superheated solid at constant pressure

A solid with melting point Tm is heated to the temperature Ts while still entirely solid, then melts at constant pressure without exchanging heat. L is the latent heat at Tm, and cs and cl are the constant heat capacities of solid and liquid, all per unit mass. When the mass fraction x is liquid, both phases share the temperature theta. The Gibbs energies of the two phases, equal at Tm, are compared at a temperature th.

In a second situation, the solid starts at Tm at time zero and melts while absorbing the constant power pw per unit mass. Both phases have heat capacity cs, and the melting rate dx/dt is κ times the superheat, the excess of temperature over Tm. At time t the superheat is ut, and tau = cs/(κ·L) is its relaxation time.
-/

open Real

namespace MeltingOfASuperheatedSolidAt

/-- With the stated temperature theta, the partly melted material has the same enthalpy as the superheated solid at Ts. -/
theorem mixture_temperature_satisfies_enthalpy_balance (x Tm Ts L cs cl theta : ℝ) (hx : 0 < x) (hTm : 0 < Tm) (hTs : 0 < Ts) (hL : 0 < L)
    (hcs : 0 < cs) (hcl : 0 < cl) (hne : (1 - x) * cs + x * cl ≠ 0)
    (etheta : theta = Tm + (cs * (Ts - Tm) - x * L) / ((1 - x) * cs + x * cl)) :
    (1 - x) * cs * (theta - Tm) + x * (L + cl * (theta - Tm)) = cs * (Ts - Tm) := by
  subst etheta
  field_simp
  ring

/-- The temperature derivative of the Gibbs energy of the solid minus that of the liquid equals the entropy of the liquid minus that of the solid. -/
theorem deriv_gibbs_difference_eq_entropy_difference (Tm L cs cl th : ℝ) (hTm : 0 < Tm) (hL : 0 < L) (hcs : 0 < cs) (hcl : 0 < cl)
    (hth : 0 < th) :
    deriv (fun th ↦ L * (th / Tm - 1) - (cl - cs) * (th - Tm - th * log (th / Tm))) th = L / Tm + (cl - cs) * log (th / Tm) := by
  have hder : HasDerivAt (fun th ↦ L * (th / Tm - 1) - (cl - cs) * (th - Tm - th * log (th / Tm))) _ th :=
    ((((hasDerivAt_id' _).div_const Tm).sub_const 1).const_mul L).fun_sub ((((hasDerivAt_id' _).sub_const Tm).fun_sub ((hasDerivAt_id' _).fun_mul (((hasDerivAt_id' _).div_const Tm).log (by positivity)))).const_mul (cl - cs))
  rw [hder.deriv]
  field_simp
  ring

/-- For a liquid fraction of one, the formula for the mixture's temperature reduces to Tm plus the enthalpy left after melting, divided by the heat capacity of the liquid. -/
theorem mixture_temperature_at_complete_melting (Tm Ts L cs cl : ℝ) (hTm : 0 < Tm) (hTs : 0 < Ts) (hL : 0 < L) (hcs : 0 < cs)
    (hcl : 0 < cl) (hne : (1 - 1) * cs + 1 * cl ≠ 0) :
    Tm + (cs * (Ts - Tm) - 1 * L) / ((1 - 1) * cs + 1 * cl) = Tm + (cs * (Ts - Tm) - L) / cl := by
  ring

/-- The stated superheat changes at the rate pw / cs due to heating, less the rate ut / tau due to melting. -/
theorem superheat_satisfies_heating_equation (cs t tau pw ut : ℝ) (hcs : 0 < cs) (ht : 0 < t) (htau : 0 < tau) (hpw : 0 < pw)
    (eut : ut = pw * tau / cs * (1 - exp ((-t) / tau))) :
    deriv (fun t ↦ pw * tau / cs * (1 - exp ((-t) / tau))) t = pw / cs - ut / tau := by
  subst eut
  have hder : HasDerivAt (fun t ↦ pw * tau / cs * (1 - exp ((-t) / tau))) _ t :=
    (((hasDerivAt_id' _).fun_neg.div_const tau).exp.const_sub 1).const_mul (pw * tau / cs)
  rw [hder.deriv]
  field_simp
  ring

end MeltingOfASuperheatedSolidAt
